import Mathlib

/-!
# Film thickness bounds from the capacitance of a rounded wire

A long wire of rectangular cross-section with rounded corners is covered by a conformal dielectric film and enclosed by a gate. A planar monitor capacitor carries the same film. Wire and gate are equipotentials, the film's permittivity is uniform and isotropic, and end effects are neglected.

t is the film thickness, r the radius of the four quarter-circle corners of the wire's cross-section, and S the total length of the straight parts of its outline. Cs is the wire capacitance per length and cs the monitor capacitance per area.

The ratio Cs/cs is at least S + 2πt/ln(1 + t/r) and at most S + 2πr + πt. The upper bound on the ratio gives the lower bound (Cs/cs − S − 2πr)/π on the film thickness. These bounds are premises here.
-/

open Real

namespace FilmThicknessBoundsFromTheCapacitance

/-- The lower bound S + 2πt/ln(1 + t/r) on the capacitance ratio has the derivative 2π[1/ln(1 + t/r) − t/((r + t) ln²(1 + t/r))] with respect to the film thickness t. -/
theorem deriv_capacitance_ratio_lower_bound (r t S : ℝ) (hr : 0 < r) (ht : 0 < t) (hS : 0 < S) (hne : log (1 + t / r) ≠ 0)
    (hne1 : (r + t) * (log (1 + t / r)) ^ 2 ≠ 0) :
    deriv (fun t ↦ S + 2 * π * t / log (1 + t / r)) t = 2 * π * (1 / log (1 + t / r) - t / ((r + t) * (log (1 + t / r)) ^ 2)) := by
  have hder : HasDerivAt (fun t ↦ S + 2 * π * t / log (1 + t / r)) _ t :=
    (((hasDerivAt_id' _).const_mul (2 * π)).fun_div ((((hasDerivAt_id' _).div_const r).const_add 1).log (by positivity)) hne).const_add S
  rw [hder.deriv]
  field_simp

/-- The derivative of the lower bound on the film thickness with respect to the wire capacitance per length Cs, multiplied by Cs, is Cs/(π cs). -/
theorem thickness_lower_bound_sensitivity_to_wire_capacitance (r S Cs cs : ℝ) (hr : 0 < r) (hS : 0 < S) (hCs : 0 < Cs) (hcs : 0 < cs) :
    deriv (fun Cs ↦ (Cs / cs - S - 2 * π * r) / π) Cs * Cs = Cs / cs / π := by
  have hder : HasDerivAt (fun Cs ↦ (Cs / cs - S - 2 * π * r) / π) _ Cs :=
    ((((hasDerivAt_id' _).div_const cs).sub_const S).sub_const (2 * π * r)).div_const π
  rw [hder.deriv]
  ring

/-- The derivative of the lower bound on the film thickness with respect to the monitor capacitance per area cs, multiplied by cs, is −Cs/(π cs). -/
theorem thickness_lower_bound_sensitivity_to_monitor_capacitance (r S Cs cs : ℝ) (hr : 0 < r) (hS : 0 < S) (hCs : 0 < Cs) (hcs : 0 < cs) :
    deriv (fun cs ↦ (Cs / cs - S - 2 * π * r) / π) cs * cs = (-Cs) / cs / π := by
  have hder : HasDerivAt (fun cs ↦ (Cs / cs - S - 2 * π * r) / π) _ cs :=
    ((((hasDerivAt_const _ Cs).fun_div (hasDerivAt_id' _) (by positivity)).sub_const S).sub_const (2 * π * r)).div_const π
  rw [hder.deriv]
  field_simp
  ring

end FilmThicknessBoundsFromTheCapacitance
